import Mathlib

/-!
# Width and force of a strained Si stripe from the substrate stress

A long Si stripe of half-width a lies on relaxed Si0.8Ge0.2, modelled as an isotropic elastic half-space in plane strain; x is the position measured from the centre line. The stripe's uniform tensile force f per unit length loads the substrate with line forces +f at −a and −f at +a. Flamant's solution is assumed: a surface line force Q per unit length along +x produces only the radial stress −2Q·cos(th)/(πr), at distance r and angle th from +x into the solid. Tension is positive. The substrate's surface stress σ along x is fitted as 1/σ = px² − q, where p = π/(4fa) and q = πa/(4f). Hence ln a = ln(q/p)/2 and ln f = ln(π/4) − ln(pq)/2. The fitted p and q have variances vp and vq and covariance vc. Errors are propagated to first order.
-/

open Real

namespace WidthAndForceOfAStrained

/-- For positive Q, r and th, the Flamant stress σ_rr = −2Q·cos(th)/(πr) satisfies ∂σ_rr/∂r + σ_rr/r = 0, the radial equilibrium equation for a purely radial stress. -/
theorem flamant_stress_satisfies_radial_equilibrium (Q r th : ℝ) (hQ : 0 < Q) (hr : 0 < r) (hth : 0 < th) :
    deriv (fun r ↦ (-2) * Q * cos th / (π * r)) r + (-2) * Q * cos th / (π * r) / r = 0 := by
  have hder : HasDerivAt (fun r ↦ (-2) * Q * cos th / (π * r)) _ r :=
    (hasDerivAt_const _ ((-2) * Q * cos th)).fun_div ((hasDerivAt_id' _).const_mul π) (by positivity)
  rw [hder.deriv]
  field_simp
  ring

/-- At a position x > 0 other than the edge x = a, the surface stresses of the two edge forces, 2f/(π(x − a)) and −2f/(π(x + a)), add up to −4fa/(π(a² − x²)). -/
theorem surface_stress_of_two_edge_forces (x a f : ℝ) (hx : 0 < x) (ha : 0 < a) (hf : 0 < f) (hne : π * (x - a) ≠ 0)
    (hne1 : π * (a ^ 2 - x ^ 2) ≠ 0) :
    2 * f / (π * (x - a)) - 2 * f / (π * (x + a)) = (-4) * f * a / (π * (a ^ 2 - x ^ 2)) := by
  grind

/-- For positive p, q, vp, vq and vc, the first-order propagated variance of ln a = ln(q/p)/2 equals (vp/p² + vq/q² − 2vc/(pq))/4. -/
theorem propagated_variance_of_log_half_width (p q vp vq vc : ℝ) (hp : 0 < p) (hq : 0 < q) (hvp : 0 < vp) (hvq : 0 < vq) (hvc : 0 < vc) :
    (deriv (fun p ↦ log (q / p) / 2) p) ^ 2 * vp + (deriv (fun q ↦ log (q / p) / 2) q) ^ 2 * vq + 2 * deriv (fun p ↦ log (q / p) / 2) p * deriv (fun q ↦ log (q / p) / 2) q * vc = (vp / p ^ 2 + vq / q ^ 2 - 2 * vc / (p * q)) / 4 := by
  have hder1 : HasDerivAt (fun p ↦ log (q / p) / 2) _ p :=
    (((hasDerivAt_const _ q).fun_div (hasDerivAt_id' _) (by positivity)).log (by positivity)).div_const 2
  have hder2 : HasDerivAt (fun q ↦ log (q / p) / 2) _ q :=
    (((hasDerivAt_id' _).div_const p).log (by positivity)).div_const 2
  rw [hder1.deriv, hder2.deriv]
  field_simp
  ring

/-- For positive p, q, vp, vq and vc, the first-order propagated variance of −ln(pq)/2, which is ln f up to an additive constant, equals (vp/p² + vq/q² + 2vc/(pq))/4. -/
theorem propagated_variance_of_log_edge_force (p q vp vq vc : ℝ) (hp : 0 < p) (hq : 0 < q) (hvp : 0 < vp) (hvq : 0 < vq) (hvc : 0 < vc) :
    (deriv (fun p ↦ (-log (p * q)) / 2) p) ^ 2 * vp + (deriv (fun q ↦ (-log (p * q)) / 2) q) ^ 2 * vq + 2 * deriv (fun p ↦ (-log (p * q)) / 2) p * deriv (fun q ↦ (-log (p * q)) / 2) q * vc = (vp / p ^ 2 + vq / q ^ 2 + 2 * vc / (p * q)) / 4 := by
  have hder1 : HasDerivAt (fun p ↦ (-log (p * q)) / 2) _ p :=
    (((hasDerivAt_id' _).mul_const q).log (by positivity)).fun_neg.div_const 2
  have hder2 : HasDerivAt (fun q ↦ (-log (p * q)) / 2) _ q :=
    (((hasDerivAt_id' _).const_mul p).log (by positivity)).fun_neg.div_const 2
  rw [hder1.deriv, hder2.deriv]
  field_simp
  ring

end WidthAndForceOfAStrained
